import Mathlib

/-!
# Bleaching of a contrast-enhancement layer: irradiance, unbleached fraction and dose penalty

Light enters a bleachable layer at normal incidence without reflection. Bleaching is irreversible, its products are transparent, and molecules do not move. With irradiance I, unbleached fraction m (initially 1), depth z and time t, the model is ∂I/∂z = −A·m·I and ∂m/∂t = −C·I·m.

The scaled depth is u = A·z, and the scaled incident dose is w = C·E, with E the incident dose. Tuw is the irradiance at depth u divided by that entering the layer, and muw is the unbleached fraction there, both at dose w.

For the whole layer, t0 is the initial transmittance and t1 the later transmittance, read at incident dose k. Ls = ln(t1/(1 − t1)) − ln(t0/(1 − t0)) is the rise in log-odds of transmittance, equal to C·k in this model. The dose penalty on full bleaching, incident minus delivered dose, is then k·ln(1/t0)/Ls.
-/

open Real

namespace BleachingOfAContrastEnhancementLayer

/-- The derivative of the relative irradiance with respect to the scaled depth u is −muw·Tuw, the negative product of unbleached fraction and relative irradiance. -/
theorem deriv_relative_irradiance_wrt_scaled_depth (u w Tuw muw : ℝ) (hu : 0 < u) (hw : 0 < w) (hne : 1 + (exp u - 1) * exp (-w) ≠ 0)
    (eTuw : Tuw = 1 / (1 + (exp u - 1) * exp (-w)))
    (emuw : muw = exp (u - w) / (1 + (exp u - 1) * exp (-w))) :
    deriv (fun u ↦ 1 / (1 + (exp u - 1) * exp (-w))) u = (-muw) * Tuw := by
  subst emuw eTuw
  have hder : HasDerivAt (fun u ↦ 1 / (1 + (exp u - 1) * exp (-w))) _ u :=
    (hasDerivAt_const _ 1).fun_div ((((hasDerivAt_id' _).exp.sub_const 1).mul_const (exp (-w))).const_add 1) hne
  rw [hder.deriv]
  simp only [Real.exp_add, Real.exp_sub, Real.exp_neg]
  field_simp
  ring

/-- The derivative of the unbleached fraction with respect to the scaled incident dose w is −Tuw·muw, the negative product of relative irradiance and unbleached fraction. -/
theorem deriv_unbleached_fraction_wrt_scaled_dose (u w Tuw muw : ℝ) (hu : 0 < u) (hw : 0 < w) (hne : 1 + (exp u - 1) * exp (-w) ≠ 0)
    (eTuw : Tuw = 1 / (1 + (exp u - 1) * exp (-w)))
    (emuw : muw = exp (u - w) / (1 + (exp u - 1) * exp (-w))) :
    deriv (fun w ↦ exp (u - w) / (1 + (exp u - 1) * exp (-w))) w = (-Tuw) * muw := by
  subst emuw eTuw
  have hder : HasDerivAt (fun w ↦ exp (u - w) / (1 + (exp u - 1) * exp (-w))) _ w :=
    ((hasDerivAt_id' _).const_sub u).exp.fun_div (((hasDerivAt_id' _).fun_neg.exp.const_mul (exp u - 1)).const_add 1) hne
  rw [hder.deriv]
  field_simp
  ring

/-- At fixed depth, the derivative of the relative irradiance with respect to the scaled incident dose w is Tuw·(1 − Tuw). -/
theorem deriv_relative_irradiance_wrt_scaled_dose (u w Tuw : ℝ) (hu : 0 < u) (hw : 0 < w) (hne : 1 + (exp u - 1) * exp (-w) ≠ 0)
    (eTuw : Tuw = 1 / (1 + (exp u - 1) * exp (-w))) :
    deriv (fun w ↦ 1 / (1 + (exp u - 1) * exp (-w))) w = Tuw * (1 - Tuw) := by
  subst eTuw
  have hder : HasDerivAt (fun w ↦ 1 / (1 + (exp u - 1) * exp (-w))) _ w :=
    (hasDerivAt_const _ 1).fun_div (((hasDerivAt_id' _).fun_neg.exp.const_mul (exp u - 1)).const_add 1) hne
  rw [hder.deriv]
  field_simp
  ring

/-- The derivative of the rise in log-odds of transmittance with respect to the initial transmittance t0 is −1/(t0·(1 − t0)). -/
theorem deriv_log_odds_rise_wrt_initial_transmittance (t0 t1 : ℝ) (ht0 : 0 < t0) (ht1 : 0 < t1) (hne : 1 - t1 ≠ 0) (hne1 : 1 - t0 ≠ 0)
    (hne2 : t0 * (1 - t0) ≠ 0) :
    deriv (fun t0 ↦ log (t1 / (1 - t1)) - log (t0 / (1 - t0))) t0 = (-1) / (t0 * (1 - t0)) := by
  have hder : HasDerivAt (fun t0 ↦ log (t1 / (1 - t1)) - log (t0 / (1 - t0))) _ t0 :=
    (((hasDerivAt_id' _).fun_div ((hasDerivAt_id' _).const_sub 1) hne1).log (by positivity)).const_sub (log (t1 / (1 - t1)))
  rw [hder.deriv]
  field_simp
  ring

/-- The derivative of the rise in log-odds of transmittance with respect to the later transmittance t1 is 1/(t1·(1 − t1)). -/
theorem deriv_log_odds_rise_wrt_later_transmittance (t0 t1 : ℝ) (ht0 : 0 < t0) (ht1 : 0 < t1) (hne : 1 - t1 ≠ 0) (hne1 : 1 - t0 ≠ 0)
    (hne2 : t1 * (1 - t1) ≠ 0) :
    deriv (fun t1 ↦ log (t1 / (1 - t1)) - log (t0 / (1 - t0))) t1 = 1 / (t1 * (1 - t1)) := by
  have hder : HasDerivAt (fun t1 ↦ log (t1 / (1 - t1)) - log (t0 / (1 - t0))) _ t1 :=
    (((hasDerivAt_id' _).fun_div ((hasDerivAt_id' _).const_sub 1) hne).log (by positivity)).sub_const (log (t0 / (1 - t0)))
  rw [hder.deriv]
  field_simp
  ring

/-- The derivative of the full-bleaching dose penalty with respect to the later transmittance t1, multiplied by Ls², equals −k·ln(1/t0)/(t1·(1 − t1)). Here the incident dose k and the initial transmittance t0 are held fixed. -/
theorem deriv_full_bleaching_penalty_wrt_later_transmittance (k t0 t1 Ls : ℝ) (hk : 0 < k) (ht0 : 0 < t0) (ht1 : 0 < t1) (hne : 1 - t1 ≠ 0)
    (hne1 : 1 - t0 ≠ 0) (hne2 : log (t1 / (1 - t1)) - log (t0 / (1 - t0)) ≠ 0)
    (hne3 : t1 * (1 - t1) ≠ 0) (eLs : Ls = log (t1 / (1 - t1)) - log (t0 / (1 - t0))) :
    deriv (fun t1 ↦ k * log (1 / t0) / (log (t1 / (1 - t1)) - log (t0 / (1 - t0)))) t1 * Ls ^ 2 = (-k) * log (1 / t0) / (t1 * (1 - t1)) := by
  subst eLs
  have hder : HasDerivAt (fun t1 ↦ k * log (1 / t0) / (log (t1 / (1 - t1)) - log (t0 / (1 - t0)))) _ t1 :=
    (hasDerivAt_const _ (k * log (1 / t0))).fun_div ((((hasDerivAt_id' _).fun_div ((hasDerivAt_id' _).const_sub 1) hne).log (by positivity)).sub_const (log (t0 / (1 - t0)))) hne2
  rw [hder.deriv]
  field_simp
  ring

end BleachingOfAContrastEnhancementLayer
